import Mathlib

/-!
# Precursor delivery from a bubbler: carrier surplus, partial saturation and sensitivities

A carrier gas enters a bubbler free of vapour with molar flow Fc and leaves saturated with the vapour of a pure liquid precursor. The gas is ideal, the carrier neither dissolves nor reacts, and the flow is steady. P is the absolute headspace pressure and p the vapour pressure of the precursor, with p < P. The molar flow of precursor at the outlet is then Fc·p/(P − p); the dilute estimate of it is Fc·p/P. n is a wanted precursor flow, and s is the degree of saturation, the precursor's partial pressure in the leaving gas divided by p. For the temperature dependence, the vapour pressure at absolute temperature T is pT = A·exp(−H/(Rg·T)), with H the constant molar enthalpy of vaporisation, Rg the gas constant and A a constant pressure factor.
-/

open Real

namespace PrecursorDeliveryFromABubblerCarrier

/-- For a wanted precursor flow n, the dilute estimate prescribes the carrier flow n·P/p, while saturated delivery requires n·(P − p)/p. The difference between the two equals n. -/
theorem dilute_carrier_surplus_eq_wanted_flow (P p n : ℝ) (hP : 0 < P) (hp : 0 < p) (hn : 0 < n) :
    n * P / p - n * (P - p) / p = n := by
  field_simp
  ring

/-- At the same carrier flow, gas leaving with precursor partial pressure s·p delivers s·(P − p)/(P − s·p) times the precursor flow of fully saturated gas. -/
theorem partial_to_full_saturation_delivery_ratio (P p s : ℝ) (hP : 0 < P) (hp : 0 < p) (hs : 0 < s) (hne : p / (P - p) ≠ 0)
    (hne1 : P - s * p ≠ 0) (hne2 : P - p ≠ 0) :
    s * p / (P - s * p) / (p / (P - p)) = s * (P - p) / (P - s * p) := by
  field_simp

/-- At fixed carrier flow and headspace pressure, the logarithmic derivative of the precursor flow with respect to the vapour pressure, ∂ln(flow)/∂ln p, is P/(P − p). -/
theorem delivery_log_sensitivity_to_vapour_pressure (Fc P p : ℝ) (hFc : 0 < Fc) (hP : 0 < P) (hp : 0 < p) (hne : Fc * p / (P - p) ≠ 0)
    (hne1 : P - p ≠ 0) :
    deriv (fun p ↦ Fc * p / (P - p)) p * p / (Fc * p / (P - p)) = P / (P - p) := by
  have hder : HasDerivAt (fun p ↦ Fc * p / (P - p)) _ p :=
    ((hasDerivAt_id' _).const_mul Fc).fun_div ((hasDerivAt_id' _).const_sub P) hne1
  rw [hder.deriv]
  field_simp
  ring

/-- At fixed carrier flow and vapour pressure, the logarithmic derivative of the precursor flow with respect to the headspace pressure, ∂ln(flow)/∂ln P, is −P/(P − p). -/
theorem delivery_log_sensitivity_to_headspace_pressure (Fc P p : ℝ) (hFc : 0 < Fc) (hP : 0 < P) (hp : 0 < p) (hne : Fc * p / (P - p) ≠ 0)
    (hne1 : P - p ≠ 0) :
    deriv (fun P ↦ Fc * p / (P - p)) P * P / (Fc * p / (P - p)) = (-P) / (P - p) := by
  have hder : HasDerivAt (fun P ↦ Fc * p / (P - p)) _ P :=
    (hasDerivAt_const _ (Fc * p)).fun_div ((hasDerivAt_id' _).sub_const p) hne1
  rw [hder.deriv]
  field_simp
  ring

/-- At fixed headspace pressure, the precursor flow per unit carrier flow, pT/(P − pT), has the relative temperature derivative P/(P − pT) · H/(Rg·T²). -/
theorem delivery_relative_temperature_sensitivity (P T H A Rg pT : ℝ) (hP : 0 < P) (hT : 0 < T) (hH : 0 < H) (hA : 0 < A) (hRg : 0 < Rg)
    (hne : pT / (P - pT) ≠ 0) (hne1 : P - A * exp ((-H) / (Rg * T)) ≠ 0) (hne2 : P - pT ≠ 0)
    (epT : pT = A * exp ((-H) / (Rg * T))) :
    deriv (fun T ↦ A * exp ((-H) / (Rg * T)) / (P - A * exp ((-H) / (Rg * T)))) T / (pT / (P - pT)) = P / (P - pT) * H / (Rg * T ^ 2) := by
  subst epT
  have hder : HasDerivAt (fun T ↦ A * exp ((-H) / (Rg * T)) / (P - A * exp ((-H) / (Rg * T)))) _ T :=
    (((hasDerivAt_const _ (-H)).fun_div ((hasDerivAt_id' _).const_mul Rg) (by positivity)).exp.const_mul A).fun_div ((((hasDerivAt_const _ (-H)).fun_div ((hasDerivAt_id' _).const_mul Rg) (by positivity)).exp.const_mul A).const_sub P) hne1
  rw [hder.deriv]
  field_simp
  ring

end PrecursorDeliveryFromABubblerCarrier
